import Mathlib

/-!
# Coarsening of coherent SiGe islands: atom current, scaled growth rate and diffusion logarithm

Conical SiGe islands coarsen self-similarly at constant total volume by exchanging atoms across a wetting layer. The atoms diffuse quasi-stationarily with diffusivity Dd. An island has base radius r, and rho is the distance from its centre. The atom density is cp at its perimeter, ce in equilibrium with it, and cb at distance L. Lm is ln(L/r), taken as common to all islands. The attachment current per perimeter length is kk·(cp − ce); Js is the total inward current.

With r* the critical radius, at which islands neither grow nor shrink, u = r/r*. For attachment-limited growth, g3 is du/d(ln r*), with the Lifshitz–Slyozov value 27/4 as its coefficient.

In the last theorem, x is r* divided by its initial value, and the logarithm follows the island spacing: it equals Lm + (ln x)/2, with Lm now its initial value.
-/

open Real

namespace CoarseningOfCoherentSigeIslandsAtom

/-- For the density profile cp + (cb − cp)·ln(rho/r)/Lm, the inward diffusion current through a circle of radius rho is 2π·Dd·(cb − cp)/Lm, independent of rho. -/
theorem diffusion_current_of_logarithmic_profile (r Dd Lm cb cp rho : ℝ) (hr : 0 < r) (hDd : 0 < Dd) (hLm : 0 < Lm) (hcb : 0 < cb)
    (hcp : 0 < cp) (hrho : 0 < rho) :
    2 * π * rho * Dd * deriv (fun rho ↦ cp + (cb - cp) * log (rho / r) / Lm) rho = 2 * π * Dd * (cb - cp) / Lm := by
  have hder : HasDerivAt (fun rho ↦ cp + (cb - cp) * log (rho / r) / Lm) _ rho :=
    (((((hasDerivAt_id' _).div_const r).log (by positivity)).const_mul (cb - cp)).div_const Lm).const_add cp
  rw [hder.deriv]
  field_simp

/-- Let Js = 2π(cb − ce)/(Lm/Dd + 1/(kk·r)), with the diffusion and attachment resistances in series. At the perimeter density ce + Js/(2π·r·kk), which makes the attachment current Js, the diffusion current also equals Js. -/
theorem series_resistance_current_balances_diffusion_and_attachment (r Dd kk Lm cb ce Js : ℝ) (hr : 0 < r) (hDd : 0 < Dd) (hkk : 0 < kk) (hLm : 0 < Lm)
    (hcb : 0 < cb) (hce : 0 < ce) (eJs : Js = 2 * π * (cb - ce) / (Lm / Dd + 1 / (kk * r))) :
    2 * π * Dd * (cb - (ce + Js / (2 * π * r * kk))) / Lm = Js := by
  subst eJs
  field_simp
  ring

/-- For the attachment-limited scaled growth rate g3 = (27/4)(u − 1)/u² − u, with u > 0, u ≠ 3/2 and g3 ≠ 0, the partial fraction expansion of 3/g3 is −(4/3)/(u + 3) − (5/3)/(u − 3/2) − (3/2)/(u − 3/2)². -/
theorem attachment_limited_inverse_growth_rate_partial_fractions (u g3 : ℝ) (hu : 0 < u) (hne : g3 ≠ 0) (hne1 : u - 3 / 2 ≠ 0)
    (hne2 : (u - 3 / 2) ^ 2 ≠ 0) (eg3 : g3 = 27 / 4 * (u - 1) / u ^ 2 - u) :
    3 / g3 = (-(4 / 3)) / (u + 3) - 5 / 3 / (u - 3 / 2) - 3 / 2 / (u - 3 / 2) ^ 2 := by
  subst eg3
  grind

/-- For x > 0, the derivative of x⁴·(Lm + (ln x)/2 − 1/8) with respect to x is 4x³ times the diffusion logarithm Lm + (ln x)/2. -/
theorem antiderivative_for_growth_with_varying_diffusion_logarithm (Lm x : ℝ) (hLm : 0 < Lm) (hx : 0 < x) :
    deriv (fun x ↦ x ^ 4 * (Lm + log x / 2 - 1 / 8)) x = 4 * x ^ 3 * (Lm + log x / 2) := by
  have hder : HasDerivAt (fun x ↦ x ^ 4 * (Lm + log x / 2 - 1 / 8)) _ x :=
    ((hasDerivAt_id' _).fun_pow 4).fun_mul (((((hasDerivAt_id' _).log (by positivity)).div_const 2).const_add Lm).sub_const (1 / 8))
  rw [hder.deriv]
  field_simp
  ring

end CoarseningOfCoherentSigeIslandsAtom
